import Mathlib

/-!
# Effective resistivity of a trench line with a conformal barrier

A straight trench of width w and height h has a barrier of uniform thickness t on both side walls and the bottom. A metal core of uniform, fixed resistivity fills the rest, and current flows along the trench. The effective resistivity refers the line resistance to the full trench area. Its ratio to the core resistivity is fac for a non-conducting barrier, and facg is the same ratio written with the core width g = w − 2t. A factor s scales the trench to width sw and height sh at fixed t; rs is then the resistance per length divided by the core resistivity, for a non-conducting barrier. For a conducting barrier, core and barrier share the same longitudinal field, q is the core resistivity divided by the barrier resistivity, and y is the core's fraction of the trench area.
-/

open Real

namespace EffectiveResistivityOfATrenchLine

/-- For a non-conducting barrier, the derivative of the effective-to-core resistivity ratio with respect to the barrier thickness t, taken at t = 0, is 2/w + 1/h. -/
theorem deriv_resistivity_ratio_at_zero_barrier_thickness (w h : ℝ) (hw : 0 < w) (hh : 0 < h) (hne : (w - 2 * 0) * (h - 0) ≠ 0) :
    deriv (fun t ↦ w * h / ((w - 2 * t) * (h - t))) 0 = 2 / w + 1 / h := by
  have hder : HasDerivAt (fun t ↦ w * h / ((w - 2 * t) * (h - t))) _ 0 :=
    (hasDerivAt_const _ (w * h)).fun_div ((((hasDerivAt_id' _).const_mul 2).const_sub w).fun_mul ((hasDerivAt_id' _).const_sub h)) (by positivity)
  rw [hder.deriv]
  grind

/-- For a non-conducting barrier, the effective-to-core resistivity ratio expressed through the core width g is 2wh/(g(2h − w + g)). -/
theorem resistivity_ratio_in_terms_of_core_width (w h g facg : ℝ) (hw : 0 < w) (hh : 0 < h) (hg : 0 < g)
    (hne : (w - 2 * ((w - g) / 2)) * (h - (w - g) / 2) ≠ 0) (hne1 : g * (2 * h - w + g) ≠ 0)
    (efacg : facg = w * h / ((w - 2 * ((w - g) / 2)) * (h - (w - g) / 2))) :
    facg = 2 * w * h / (g * (2 * h - w + g)) := by
  subst efacg
  grind

/-- For a trench of width 2h with a non-conducting barrier, the effective-to-core resistivity ratio is 1/(1 − t/h)². -/
theorem resistivity_ratio_for_width_twice_height (h t : ℝ) (hh : 0 < h) (ht : 0 < t) (hne : (2 * h - 2 * t) * (h - t) ≠ 0)
    (hne1 : (1 - t / h) ^ 2 ≠ 0) :
    2 * h * h / ((2 * h - 2 * t) * (h - t)) = 1 / (1 - t / h) ^ 2 := by
  field_simp

/-- When the trench width and height are scaled by s at fixed barrier thickness, the negative derivative of the logarithm of the resistance per length with respect to ln s is 2 + 2t/(sw − 2t) + t/(sh − t). -/
theorem local_scaling_exponent_of_resistance_per_length (w h t s rs : ℝ) (hw : 0 < w) (hh : 0 < h) (ht : 0 < t) (hs : 0 < s)
    (hne : (s * w - 2 * t) * (s * h - t) ≠ 0) (hne1 : rs ≠ 0) (hne2 : s * w - 2 * t ≠ 0)
    (hne3 : s * h - t ≠ 0) (ers : rs = 1 / ((s * w - 2 * t) * (s * h - t))) :
    (-s) * deriv (fun s ↦ 1 / ((s * w - 2 * t) * (s * h - t))) s / rs = 2 + 2 * t / (s * w - 2 * t) + t / (s * h - t) := by
  subst ers
  have hder : HasDerivAt (fun s ↦ 1 / ((s * w - 2 * t) * (s * h - t))) _ s :=
    (hasDerivAt_const _ 1).fun_div ((((hasDerivAt_id' _).mul_const w).sub_const (2 * t)).fun_mul (((hasDerivAt_id' _).mul_const h).sub_const t)) hne
  rw [hder.deriv]
  field_simp
  ring

/-- The derivative of the effective-to-core resistivity ratio with respect to q, taken at q = 0, is −fac(fac − 1). -/
theorem deriv_resistivity_ratio_at_zero_barrier_conduction (w h t fac : ℝ) (hw : 0 < w) (hh : 0 < h) (ht : 0 < t) (hne : (w - 2 * t) * (h - t) ≠ 0)
    (hne1 : 1 + 0 * (w * h / ((w - 2 * t) * (h - t)) - 1) ≠ 0)
    (efac : fac = w * h / ((w - 2 * t) * (h - t))) :
    deriv (fun q ↦ w * h / ((w - 2 * t) * (h - t)) / (1 + q * (w * h / ((w - 2 * t) * (h - t)) - 1))) 0 = (-fac) * (fac - 1) := by
  subst efac
  have hder : HasDerivAt (fun q ↦ w * h / ((w - 2 * t) * (h - t)) / (1 + q * (w * h / ((w - 2 * t) * (h - t)) - 1))) _ 0 :=
    (hasDerivAt_const _ (w * h / ((w - 2 * t) * (h - t)))).fun_div (((hasDerivAt_id' _).mul_const (w * h / ((w - 2 * t) * (h - t)) - 1)).const_add 1) (by positivity)
  rw [hder.deriv]
  ring

/-- For a conducting barrier, the derivative of the effective-to-core resistivity ratio with respect to the core area fraction y, taken at y = 0 with q fixed, is −(1 − q)/q². -/
theorem deriv_resistivity_ratio_at_zero_core_fraction (q : ℝ) (hq : 0 < q) (hne : 0 + q * (1 - 0) ≠ 0) :
    deriv (fun y ↦ 1 / (y + q * (1 - y))) 0 = (-(1 - q)) / q ^ 2 := by
  have hder : HasDerivAt (fun y ↦ 1 / (y + q * (1 - y))) _ 0 :=
    (hasDerivAt_const _ 1).fun_div ((hasDerivAt_id' _).fun_add (((hasDerivAt_id' _).const_sub 1).const_mul q)) (by positivity)
  rw [hder.deriv]
  ring

end EffectiveResistivityOfATrenchLine
